import Mathlib

/-!
# Divergence-free trial fluxes for heat conduction

In steady, source-free heat conduction, a trial flux that bounds the thermal conductance must have zero divergence. Two flux fields are considered. The first is planar, with dimensionless Cartesian coordinates x and y. The second describes heat spreading in a silica cap, in the region directly above a copper via on the axis of a cylindrical cell. There rr is the distance from the axis, ss the height above the via top, d1 the depth within which the heat spreads, and f1 the via's cross-sectional area divided by that of the cell. v1 is the fraction of the total heat current carried by the via, minus f1. This flux is measured in units of the total current per cell cross-section, and its uniform axial part, equal to 1, is left out. All named variables are positive.
-/

open Real

namespace DivergenceFreeTrialFluxesForHeat

/-- The planar flux with x-component (3/10)π cos(πy) cos(πx) and y-component (3/10)π sin(πy) sin(πx) has zero divergence. -/
theorem planar_flux_divergence_eq_zero (x y : ℝ) (hx : 0 < x) (hy : 0 < y) :
    deriv (fun x ↦ 3 / 10 * π * cos (π * y) * cos (π * x)) x + deriv (fun y ↦ 3 / 10 * π * sin (π * y) * sin (π * x)) y = 0 := by
  have hder1 : HasDerivAt (fun x ↦ 3 / 10 * π * cos (π * y) * cos (π * x)) _ x :=
    ((hasDerivAt_id' _).const_mul π).cos.const_mul (3 / 10 * π * cos (π * y))
  have hder2 : HasDerivAt (fun y ↦ 3 / 10 * π * sin (π * y) * sin (π * x)) _ y :=
    (((hasDerivAt_id' _).const_mul π).sin.const_mul (3 / 10 * π)).mul_const (sin (π * x))
  rw [hder1.deriv, hder2.deriv]
  ring

/-- The flux with radial component v1·rr/(2·d1·f1) and axial component (1 − ss/d1)·v1/f1 has zero divergence in cylindrical coordinates. -/
theorem spreading_flux_above_via_divergence_eq_zero (rr ss v1 d1 f1 : ℝ) (hrr : 0 < rr) (hss : 0 < ss) (hv1 : 0 < v1) (hd1 : 0 < d1)
    (hf1 : 0 < f1) :
    deriv (fun rr ↦ rr * v1 * rr / (2 * d1 * f1)) rr / rr + deriv (fun ss ↦ (1 - ss / d1) * v1 / f1) ss = 0 := by
  have hder1 : HasDerivAt (fun rr ↦ rr * v1 * rr / (2 * d1 * f1)) _ rr :=
    (((hasDerivAt_id' _).mul_const v1).fun_mul (hasDerivAt_id' _)).div_const (2 * d1 * f1)
  have hder2 : HasDerivAt (fun ss ↦ (1 - ss / d1) * v1 / f1) _ ss :=
    ((((hasDerivAt_id' _).div_const d1).const_sub 1).mul_const v1).div_const f1
  rw [hder1.deriv, hder2.deriv]
  field_simp
  ring

end DivergenceFreeTrialFluxesForHeat
